import Mathlib

/-!
# Plasmon dispersion in electron energy loss: momentum transfer and line area

A fast electron with speed v and wavenumber k is scattered through a small angle θ and excites a plasmon in a degenerate free-electron gas. The momentum transfer ħq obeys q² = k²θ² + (E/ħv)², where E is the energy loss. This loss is taken to be the plasmon energy E_q, with E_q² = Ep² + (3/5)(ħv_F q)² = Ep²(1 + 2aq²), where Ep is the plasmon energy at q = 0 and v_F the Fermi velocity.

In the first theorem, x = kθ, y = Ep/(ħv), s = 3v_F²/(5v²) and Q = q². In the second, x = q² and a = 3ħ²v_F²/(10Ep²). The function 1/√(1 + 2ax) is then Ep/E_q, which is the area of the plasmon line in the loss function at q, relative to that at q = 0, as fixed by the f-sum rule.
-/

open Real

namespace PlasmonDispersionInElectronEnergyLoss

/-- The squared wavenumber transfer Q = (x² + y²)/(1 − s) satisfies the kinematic relation Q = x² + y² + sQ, in which the energy loss itself depends on Q through the plasmon dispersion. -/
theorem momentum_transfer_satisfies_kinematics_with_dispersion (x y s Q : ℝ) (hx : 0 < x) (hy : 0 < y) (hs : 0 < s) (hne : 1 - s ≠ 0)
    (eQ : Q = (x ^ 2 + y ^ 2) / (1 - s)) :
    x ^ 2 + y ^ 2 + s * Q = Q := by
  subst eQ
  field_simp
  ring

/-- The derivative of the relative line area Ep/E_q with respect to the dispersion coefficient a, taken at a = 0 and fixed q, is −q². -/
theorem deriv_relative_line_area_at_zero_dispersion (x : ℝ) (hx : 0 < x) (hne : √(1 + 2 * 0 * x) ≠ 0) :
    deriv (fun a ↦ 1 / √(1 + 2 * a * x)) 0 = -x := by
  have hder : HasDerivAt (fun a ↦ 1 / √(1 + 2 * a * x)) _ 0 :=
    (hasDerivAt_const _ 1).fun_div (((((hasDerivAt_id' _).const_mul 2).mul_const x).const_add 1).sqrt (by positivity)) (by positivity)
  rw [hder.deriv]
  norm_num

end PlasmonDispersionInElectronEnergyLoss
